import Mathlib

/-!
# Boltzmann transport in a thin metal film with two different surface specularities

A metal film of thickness D carries current in a weak in-plane field. Assume a degenerate electron gas, a spherical Fermi surface, mean free path L, angle-independent specularities and no grain boundaries. Here z is the height above the substrate and t = 1/|cos θ|, with θ the angle between velocity and film normal. The departures g₊, g₋ of rising and falling electrons from equilibrium, divided by their bulk value, obey ±(L/t) dg±/dz = 1 − g±. Take g₊ = 1 − A exp(−zt/L) and g₋ = 1 − B exp(−(D−z)t/L).

In the first two theorems x is the amplitude A or B, respectively. Afterwards x and y are the specular reflection probabilities of the upper and lower faces, and w stands for exp(−Dt/L). The film-to-bulk conductivity ratio (Lucas formula) is 1 + (3L/4D)∫₁^∞ (t⁻³ − t⁻⁵) S dt, with the surface factor S = −(1−w)(A+B).
-/

open Real

namespace BoltzmannTransportInAThinMetal

/-- The profile g₊ = 1 − x exp(−zt/L) of rising electrons satisfies (L/t) dg₊/dz = 1 − g₊. -/
theorem rising_profile_solves_boltzmann_equation (x t z L : ℝ) (hx : 0 < x) (ht : 0 < t) (hz : 0 < z) (hL : 0 < L) :
    L / t * deriv (fun z ↦ 1 - x * exp ((-z) * t / L)) z = 1 - (1 - x * exp ((-z) * t / L)) := by
  have hder : HasDerivAt (fun z ↦ 1 - x * exp ((-z) * t / L)) _ z :=
    ((((hasDerivAt_id' _).fun_neg.mul_const t).div_const L).exp.const_mul x).const_sub 1
  rw [hder.deriv]
  field_simp
  ring

/-- The profile g₋ = 1 − x exp(−(D−z)t/L) of falling electrons satisfies −(L/t) dg₋/dz = 1 − g₋. -/
theorem falling_profile_solves_boltzmann_equation (x t z L D : ℝ) (hx : 0 < x) (ht : 0 < t) (hz : 0 < z) (hL : 0 < L) (hD : 0 < D) :
    (-(L / t)) * deriv (fun z ↦ 1 - x * exp ((-(D - z)) * t / L)) z = 1 - (1 - x * exp ((-(D - z)) * t / L)) := by
  have hder : HasDerivAt (fun z ↦ 1 - x * exp ((-(D - z)) * t / L)) _ z :=
    (((((hasDerivAt_id' _).const_sub D).fun_neg.mul_const t).div_const L).exp.const_mul x).const_sub 1
  rw [hder.deriv]
  field_simp
  ring

/-- The amplitudes A = (1 − y + y(1−x)w)/(1 − xyw²) and B = (1 − x + x(1−y)w)/(1 − xyw²) satisfy 1 − A = y(1 − wB). This is the reflection condition g₊(0) = y g₋(0) at the lower face. -/
theorem amplitudes_satisfy_lower_face_condition (x y w : ℝ) (hx : 0 < x) (hy : 0 < y) (hw : 0 < w) (hne : 1 - x * y * w ^ 2 ≠ 0) :
    1 - (1 - y + y * (1 - x) * w) / (1 - x * y * w ^ 2) = y * (1 - w * (1 - x + x * (1 - y) * w) / (1 - x * y * w ^ 2)) := by
  grind

/-- The same amplitudes satisfy 1 − B = x(1 − wA). This is the reflection condition g₋(D) = x g₊(D) at the upper face. -/
theorem amplitudes_satisfy_upper_face_condition (x y w : ℝ) (hx : 0 < x) (hy : 0 < y) (hw : 0 < w) (hne : 1 - x * y * w ^ 2 ≠ 0) :
    1 - (1 - x + x * (1 - y) * w) / (1 - x * y * w ^ 2) = x * (1 - w * (1 - y + y * (1 - x) * w) / (1 - x * y * w ^ 2)) := by
  field_simp
  ring

/-- The amplitudes of rising and falling electrons add up to A + B = (2 − x − y + (x + y − 2xy)w)/(1 − xyw²), the fraction in the integrand of the Lucas formula. -/
theorem amplitude_sum_eq_lucas_fraction (x y w : ℝ) (hx : 0 < x) (hy : 0 < y) (hw : 0 < w) (hne : 1 - x * y * w ^ 2 ≠ 0) :
    (1 - y + y * (1 - x) * w) / (1 - x * y * w ^ 2) + (1 - x + x * (1 - y) * w) / (1 - x * y * w ^ 2) = (2 - x - y + (x + y - 2 * x * y) * w) / (1 - x * y * w ^ 2) := by
  ring

/-- At fixed y and w, the derivative of the surface factor S with respect to the upper-face specularity x is the square of (1−w)(1 + yw)/(1 − xyw²). -/
theorem surface_factor_deriv_upper_specularity_eq_square (x y w : ℝ) (hx : 0 < x) (hy : 0 < y) (hw : 0 < w) (hne : 1 - x * y * w ^ 2 ≠ 0) :
    deriv (fun x ↦ (-(1 - w)) * (2 - x - y + (x + y - 2 * x * y) * w) / (1 - x * y * w ^ 2)) x = ((1 - w) * (1 + y * w) / (1 - x * y * w ^ 2)) ^ 2 := by
  have hder : HasDerivAt (fun x ↦ (-(1 - w)) * (2 - x - y + (x + y - 2 * x * y) * w) / (1 - x * y * w ^ 2)) _ x :=
    (((((hasDerivAt_id' _).const_sub 2).sub_const y).fun_add ((((hasDerivAt_id' _).add_const y).fun_sub (((hasDerivAt_id' _).const_mul 2).mul_const y)).mul_const w)).const_mul (-(1 - w))).fun_div ((((hasDerivAt_id' _).mul_const y).mul_const (w ^ 2)).const_sub 1) hne
  rw [hder.deriv]
  field_simp
  ring

/-- At fixed x and w, the derivative of the surface factor S with respect to the lower-face specularity y is the square of (1−w)(1 + xw)/(1 − xyw²). -/
theorem surface_factor_deriv_lower_specularity_eq_square (x y w : ℝ) (hx : 0 < x) (hy : 0 < y) (hw : 0 < w) (hne : 1 - x * y * w ^ 2 ≠ 0) :
    deriv (fun y ↦ (-(1 - w)) * (2 - x - y + (x + y - 2 * x * y) * w) / (1 - x * y * w ^ 2)) y = ((1 - w) * (1 + x * w) / (1 - x * y * w ^ 2)) ^ 2 := by
  have hder : HasDerivAt (fun y ↦ (-(1 - w)) * (2 - x - y + (x + y - 2 * x * y) * w) / (1 - x * y * w ^ 2)) _ y :=
    ((((hasDerivAt_id' _).const_sub (2 - x)).fun_add ((((hasDerivAt_id' _).const_add x).fun_sub ((hasDerivAt_id' _).const_mul (2 * x))).mul_const w)).const_mul (-(1 - w))).fun_div ((((hasDerivAt_id' _).const_mul x).mul_const (w ^ 2)).const_sub 1) hne
  rw [hder.deriv]
  field_simp
  ring

/-- When both faces have the same specularity x, the amplitude sum A + B reduces to 2(1−x)/(1 − xw). -/
theorem amplitude_sum_for_equal_specularities (x w : ℝ) (hx : 0 < x) (hw : 0 < w) (hne : 1 - x ^ 2 * w ^ 2 ≠ 0) (hne1 : 1 - x * w ≠ 0) :
    (2 - 2 * x + (2 * x - 2 * x ^ 2) * w) / (1 - x ^ 2 * w ^ 2) = 2 * (1 - x) / (1 - x * w) := by
  field_simp
  ring

end BoltzmannTransportInAThinMetal
